# A Stabilized Time-Displaced Green's Function at Fixed Auxiliary Field

In double precision, 1 + 10²⁰ returns 10²⁰. A low-temperature propagator can carry scales this large next to very small ones, and forming 1 + B₂B₁ as a dense matrix can then lose the unit matrix and the small scales to rounding. The Green's function computed from that sum can be badly wrong. In the identity below, once the scales are split at one, those above one enter the matrix to be inverted only through their reciprocals.

## Pulling the scales out of 1 + B₂B₁

Fix one auxiliary-field configuration, in which the fermions do not interact with each other. Let B₁ propagate from imaginary time 0 to τ and B₂ from τ to the inverse temperature β. Both are complex n × n matrices, given in the form

B₁ = U₁P₁S₁V₁,  B₂ = U₂S₂P₂V₂,

where the P and S are diagonal with positive entries, as obtained from singular values, for example. Let U₁, V₁ and V₂ be invertible, and define

M = P₁⁻¹U₁⁻¹V₂⁻¹P₂⁻¹ + S₁V₁U₂S₂.

If 1 + B₂B₁ is invertible, which means that the configuration has a nonzero fermion determinant, then M and B₁⁻¹ + B₂ are invertible, and the time-displaced Green's function G(τ,0), defined by the first equality, satisfies

G(τ,0) = B₁(1 + B₂B₁)⁻¹ = (B₁⁻¹ + B₂)⁻¹ = V₂⁻¹P₂⁻¹M⁻¹S₁V₁.

To see this, multiply M by P₂V₂B₁ from the right. In the first term everything cancels except S₁V₁, and the second contains B₂:

M P₂V₂B₁ = S₁V₁ + S₁V₁B₂B₁ = S₁V₁(1 + B₂B₁).

Taking determinants and cancelling det S₁ det V₁ gives

det(1 + B₂B₁) = det U₁ det V₂ det P₁ det P₂ det M,

so M is invertible exactly when 1 + B₂B₁ is. Multiplying the factorization by V₂⁻¹P₂⁻¹M⁻¹ from the left and by (1 + B₂B₁)⁻¹ from the right gives

V₂⁻¹P₂⁻¹M⁻¹S₁V₁ = B₁(1 + B₂B₁)⁻¹.

Finally, (B₁⁻¹ + B₂)B₁ = 1 + B₂B₁, so B₁(1 + B₂B₁)⁻¹ is the inverse of B₁⁻¹ + B₂.

The invertibility of V₂ matters. For n = 1, set V₂ = 0 and all other factors to 1. Then B₂ = 0 and G = 1 (an algebraic example only, since a propagator built from matrix exponentials is invertible), but the formula calls for V₂⁻¹; Lean sets this inverse to 0, and the right-hand side becomes 0. A singular U₂, equally unphysical, does no harm to the identity.

## Propagators and scales in Lean

The finite type `n` labels the single-particle states.

```lean
import Mathlib

open Matrix

namespace StabilizedGreensFunction

noncomputable section

variable {n : Type*} [Fintype n] [DecidableEq n]
```

Scales are real functions on `n`, placed on a complex diagonal.

```lean
/-- The diagonal matrix carrying the real scales `d`. -/
def scale (d : n → ℝ) : Matrix n n ℂ := Matrix.diagonal fun i => (d i : ℂ)
```

The arguments `a` and `b` of `factored` are the two sets of scales in order: `p₁ s₁` for B₁, `s₂ p₂` for B₂.

```lean
/-- A propagator in factored form, with its scales split over two diagonal matrices. -/
def factored (U : Matrix n n ℂ) (a b : n → ℝ) (V : Matrix n n ℂ) : Matrix n n ℂ :=
  U * scale a * scale b * V
```

The matrix M is `core`.

```lean
/-- The core matrix `M = P₁⁻¹ U₁⁻¹ V₂⁻¹ P₂⁻¹ + S₁ V₁ U₂ S₂`, for invertible `U₁`, `V₂` and
nonzero scales `p₁`, `p₂`. -/
def core (U₁ V₁ U₂ V₂ : Matrix n n ℂ) (p₁ s₁ s₂ p₂ : n → ℝ) : Matrix n n ℂ :=
  (scale p₁)⁻¹ * (U₁⁻¹ * V₂⁻¹) * (scale p₂)⁻¹ + scale s₁ * (V₁ * U₂) * scale s₂
```

Two functions split a scale d at one, into max(d, 1) and min(d, 1).

```lean
/-- The scales with everything below one replaced by one. -/
def largeScales (d : n → ℝ) : n → ℝ := fun i => max (d i) 1

/-- The scales with everything above one replaced by one. -/
def smallScales (d : n → ℝ) : n → ℝ := fun i => min (d i) 1
```

Invertibility is written `IsUnit A.det`, a nonzero determinant. Positive scales satisfy it.

```lean
lemma det_scale (d : n → ℝ) : (scale d).det = ∏ i, (d i : ℂ) := by
  rw [scale, Matrix.det_diagonal]

lemma isUnit_det_scale {d : n → ℝ} (hd : ∀ i, 0 < d i) : IsUnit (scale d).det := by
  rw [det_scale, isUnit_iff_ne_zero]
  exact Finset.prod_ne_zero_iff.mpr fun i _ => Complex.ofReal_ne_zero.mpr (hd i).ne'
```

Had the factors been taken from the general linear group GL(n, ℂ), their determinant hypotheses would disappear into the types, but singular U₂ would be excluded.

## From the factorization to the Green's function

The factorization assumes that U₁ and V₂ are invertible and that the scales in P₁ and P₂ are positive. In its proof, `h` is the cancellation in the first term of M.

```lean
/-- The matrix `1 + B₂ B₁`, multiplied by `S₁ V₁` from the left, equals the core matrix times
`P₂ V₂ B₁`. -/
theorem core_factorization {U₁ V₂ : Matrix n n ℂ} {p₁ p₂ : n → ℝ}
    (V₁ U₂ : Matrix n n ℂ) (s₁ s₂ : n → ℝ)
    (hU₁ : IsUnit U₁.det) (hV₂ : IsUnit V₂.det)
    (hp₁ : ∀ i, 0 < p₁ i) (hp₂ : ∀ i, 0 < p₂ i) :
    scale s₁ * V₁ * (1 + factored U₂ s₂ p₂ V₂ * factored U₁ p₁ s₁ V₁) =
      core U₁ V₁ U₂ V₂ p₁ s₁ s₂ p₂ * (scale p₂ * V₂) * factored U₁ p₁ s₁ V₁ := by
  -- the first term of the core matrix undoes `P₂ V₂ U₁ P₁`
  have h : (scale p₁)⁻¹ * (U₁⁻¹ * V₂⁻¹) * (scale p₂)⁻¹ * (scale p₂ * V₂) *
      (U₁ * scale p₁ * scale s₁ * V₁) = scale s₁ * V₁ := by
    calc _ = (scale p₁)⁻¹ * (U₁⁻¹ * (V₂⁻¹ * ((scale p₂)⁻¹ * scale p₂) * V₂) * U₁) *
          scale p₁ * scale s₁ * V₁ := by simp only [Matrix.mul_assoc]
      _ = scale s₁ * V₁ := by
        rw [Matrix.nonsing_inv_mul _ (isUnit_det_scale hp₂), Matrix.mul_one,
          Matrix.nonsing_inv_mul _ hV₂, Matrix.mul_one, Matrix.nonsing_inv_mul _ hU₁,
          Matrix.mul_one, Matrix.nonsing_inv_mul _ (isUnit_det_scale hp₁), Matrix.one_mul]
  rw [core, Matrix.add_mul, Matrix.add_mul, Matrix.mul_add, Matrix.mul_one]
  simp only [factored]
  rw [h]
  simp only [Matrix.mul_assoc]
```

The determinant formula assumes in addition that V₁ is invertible and that the scales in S₁ are positive. It follows by applying `det` to both sides and cancelling det S₁ det V₁, which is then nonzero.

```lean
/-- The fermion determinant `det (1 + B₂ B₁)` is the determinant of the core matrix times
`det U₁`, `det V₂` and the product of the scales in `P₁` and `P₂`. -/
theorem fermion_det {U₁ V₁ V₂ : Matrix n n ℂ} {p₁ s₁ p₂ : n → ℝ}
    (U₂ : Matrix n n ℂ) (s₂ : n → ℝ)
    (hU₁ : IsUnit U₁.det) (hV₁ : IsUnit V₁.det) (hV₂ : IsUnit V₂.det)
    (hp₁ : ∀ i, 0 < p₁ i) (hs₁ : ∀ i, 0 < s₁ i) (hp₂ : ∀ i, 0 < p₂ i) :
    (1 + factored U₂ s₂ p₂ V₂ * factored U₁ p₁ s₁ V₁).det =
      U₁.det * V₂.det * (∏ i, (p₁ i : ℂ)) * (∏ i, (p₂ i : ℂ)) *
        (core U₁ V₁ U₂ V₂ p₁ s₁ s₂ p₂).det := by
  have h := congrArg Matrix.det (core_factorization V₁ U₂ s₁ s₂ hU₁ hV₂ hp₁ hp₂)
  have hB : (factored U₁ p₁ s₁ V₁).det =
      U₁.det * (scale p₁).det * (scale s₁).det * V₁.det := by
    simp only [factored, Matrix.det_mul]
  simp only [Matrix.det_mul] at h
  rw [hB] at h
  rw [← det_scale p₁, ← det_scale p₂]
  -- cancel the nonzero factor `det S₁ det V₁`
  apply mul_left_cancel₀ (mul_ne_zero (isUnit_det_scale hs₁).ne_zero hV₁.ne_zero)
  linear_combination h
```

Under the same hypotheses all prefactors are nonzero, which gives the equivalence.

```lean
/-- The core matrix is invertible exactly when `1 + B₂ B₁` is. -/
theorem core_invertible_iff {U₁ V₁ V₂ : Matrix n n ℂ} {p₁ s₁ p₂ : n → ℝ}
    (U₂ : Matrix n n ℂ) (s₂ : n → ℝ)
    (hU₁ : IsUnit U₁.det) (hV₁ : IsUnit V₁.det) (hV₂ : IsUnit V₂.det)
    (hp₁ : ∀ i, 0 < p₁ i) (hs₁ : ∀ i, 0 < s₁ i) (hp₂ : ∀ i, 0 < p₂ i) :
    IsUnit (core U₁ V₁ U₂ V₂ p₁ s₁ s₂ p₂).det ↔
      IsUnit (1 + factored U₂ s₂ p₂ V₂ * factored U₁ p₁ s₁ V₁).det := by
  rw [fermion_det U₂ s₂ hU₁ hV₁ hV₂ hp₁ hs₁ hp₂, ← det_scale p₁, ← det_scale p₂]
  simp only [IsUnit.mul_iff, hU₁, hV₂, isUnit_det_scale hp₁, isUnit_det_scale hp₂, true_and]
```

The main theorem has four conclusions: two invertibility statements and two equalities. In its proof, `hr` shows that B₁(1 + B₂B₁)⁻¹ is a right inverse of B₁⁻¹ + B₂, which suffices for square matrices, and `hG` is the factorization solved for B₁.

```lean
/-- Let `U₁`, `V₁`, `V₂` and `1 + B₂ B₁` be invertible and the scales `p₁`, `s₁`, `p₂` positive.
Then the time-displaced Green's function `B₁ (1 + B₂ B₁)⁻¹` equals `(B₁⁻¹ + B₂)⁻¹` and `V₂⁻¹ P₂⁻¹
M⁻¹ S₁ V₁`, and the matrices `M` and `B₁⁻¹ + B₂` are invertible. -/
theorem greens_function {U₁ V₁ V₂ : Matrix n n ℂ} {p₁ s₁ p₂ : n → ℝ}
    (U₂ : Matrix n n ℂ) (s₂ : n → ℝ)
    (hU₁ : IsUnit U₁.det) (hV₁ : IsUnit V₁.det) (hV₂ : IsUnit V₂.det)
    (hp₁ : ∀ i, 0 < p₁ i) (hs₁ : ∀ i, 0 < s₁ i) (hp₂ : ∀ i, 0 < p₂ i)
    (hX : IsUnit (1 + factored U₂ s₂ p₂ V₂ * factored U₁ p₁ s₁ V₁).det) :
    IsUnit (core U₁ V₁ U₂ V₂ p₁ s₁ s₂ p₂).det ∧
    IsUnit ((factored U₁ p₁ s₁ V₁)⁻¹ + factored U₂ s₂ p₂ V₂).det ∧
    factored U₁ p₁ s₁ V₁ * (1 + factored U₂ s₂ p₂ V₂ * factored U₁ p₁ s₁ V₁)⁻¹ =
      ((factored U₁ p₁ s₁ V₁)⁻¹ + factored U₂ s₂ p₂ V₂)⁻¹ ∧
    ((factored U₁ p₁ s₁ V₁)⁻¹ + factored U₂ s₂ p₂ V₂)⁻¹ =
      V₂⁻¹ * (scale p₂)⁻¹ * (core U₁ V₁ U₂ V₂ p₁ s₁ s₂ p₂)⁻¹ * scale s₁ * V₁ := by
  have hM := (core_invertible_iff U₂ s₂ hU₁ hV₁ hV₂ hp₁ hs₁ hp₂).mpr hX
  have hf := core_factorization V₁ U₂ s₁ s₂ hU₁ hV₂ hp₁ hp₂
  have hB : IsUnit (factored U₁ p₁ s₁ V₁).det := by
    simp only [factored, Matrix.det_mul]
    exact ((hU₁.mul (isUnit_det_scale hp₁)).mul (isUnit_det_scale hs₁)).mul hV₁
  generalize core U₁ V₁ U₂ V₂ p₁ s₁ s₂ p₂ = M at *
  generalize factored U₁ p₁ s₁ V₁ = B₁ at *
  generalize factored U₂ s₂ p₂ V₂ = B₂ at *
  -- `B₁ (1 + B₂ B₁)⁻¹` is a right inverse of `B₁⁻¹ + B₂`
  have hr : (B₁⁻¹ + B₂) * (B₁ * (1 + B₂ * B₁)⁻¹) = 1 := by
    rw [← Matrix.mul_assoc, Matrix.add_mul, Matrix.nonsing_inv_mul _ hB,
      Matrix.mul_nonsing_inv _ hX]
  -- the stabilized expression times `1 + B₂ B₁` gives back `B₁`
  have hG : V₂⁻¹ * (scale p₂)⁻¹ * M⁻¹ * scale s₁ * V₁ * (1 + B₂ * B₁) = B₁ := by
    calc _ = V₂⁻¹ * (scale p₂)⁻¹ * M⁻¹ * (scale s₁ * V₁ * (1 + B₂ * B₁)) := by
          simp only [Matrix.mul_assoc]
      _ = V₂⁻¹ * ((scale p₂)⁻¹ * (M⁻¹ * M * scale p₂) * V₂) * B₁ := by
          rw [hf]
          simp only [Matrix.mul_assoc]
      _ = B₁ := by
          rw [Matrix.nonsing_inv_mul _ hM, Matrix.one_mul,
            Matrix.nonsing_inv_mul _ (isUnit_det_scale hp₂), Matrix.one_mul,
            Matrix.nonsing_inv_mul _ hV₂, Matrix.one_mul]
  have hinv := Matrix.inv_eq_right_inv hr
  refine ⟨hM, Matrix.isUnit_det_of_right_inverse hr, hinv.symm, ?_⟩
  rw [hinv]
  calc B₁ * (1 + B₂ * B₁)⁻¹
      = V₂⁻¹ * (scale p₂)⁻¹ * M⁻¹ * scale s₁ * V₁ * (1 + B₂ * B₁) * (1 + B₂ * B₁)⁻¹ := by
        rw [hG]
    _ = _ := Matrix.mul_nonsing_inv_cancel_right _ _ hX
```

## Splitting the scales at one

For a propagator B = UDV with a single diagonal D, put the large scales into P and the small ones into S. Their product is D.

```lean
/-- The large and the small scales multiply to the original ones. -/
theorem large_mul_small (d : n → ℝ) :
    scale (largeScales d) * scale (smallScales d) = scale d := by
  have h : ∀ i, largeScales d i * smallScales d i = d i := by
    intro i
    rcases le_total (d i) 1 with h | h <;> simp [largeScales, smallScales, h]
  simp only [scale, Matrix.diagonal_mul_diagonal, ← Complex.ofReal_mul, h]
```

The main theorem then applies, with U₁, V₁, V₂ and 1 + B₂B₁ invertible as before. The scales `d₂` need not be positive here, since only their large parts are inverted.

```lean
/-- For propagators `B = U D V` with positive scales, the Green's function is obtained from the
core matrix built with the large and small parts of the scales. -/
theorem greens_function_split {U₁ V₁ V₂ : Matrix n n ℂ} {d₁ : n → ℝ}
    (U₂ : Matrix n n ℂ) (d₂ : n → ℝ)
    (hU₁ : IsUnit U₁.det) (hV₁ : IsUnit V₁.det) (hV₂ : IsUnit V₂.det)
    (hd₁ : ∀ i, 0 < d₁ i)
    (hX : IsUnit (1 + U₂ * scale d₂ * V₂ * (U₁ * scale d₁ * V₁)).det) :
    U₁ * scale d₁ * V₁ * (1 + U₂ * scale d₂ * V₂ * (U₁ * scale d₁ * V₁))⁻¹ =
      V₂⁻¹ * (scale (largeScales d₂))⁻¹ *
        (core U₁ V₁ U₂ V₂ (largeScales d₁) (smallScales d₁)
          (smallScales d₂) (largeScales d₂))⁻¹ * scale (smallScales d₁) * V₁ := by
  have hl : ∀ (d : n → ℝ) i, 0 < largeScales d i := fun d i =>
    lt_of_lt_of_le one_pos (le_max_right _ _)
  have hc : scale (smallScales d₂) * scale (largeScales d₂) = scale d₂ := by
    rw [← large_mul_small d₂]
    simp only [scale, Matrix.diagonal_mul_diagonal, mul_comm]
  have h₁ : U₁ * scale d₁ * V₁ = factored U₁ (largeScales d₁) (smallScales d₁) V₁ := by
    rw [factored, Matrix.mul_assoc U₁ (scale (largeScales d₁)), large_mul_small]
  have h₂ : U₂ * scale d₂ * V₂ = factored U₂ (smallScales d₂) (largeScales d₂) V₂ := by
    rw [factored, Matrix.mul_assoc U₂ (scale (smallScales d₂)), hc]
  rw [h₁, h₂] at hX ⊢
  obtain ⟨_, _, h, h'⟩ := greens_function U₂ (smallScales d₂) hU₁ hV₁ hV₂ (hl d₁)
    (fun i => lt_min (hd₁ i) one_pos) (hl d₂) hX
  exact h.trans h'
```

With this split, the entries of M are

M_ij = (U₁⁻¹V₂⁻¹)_ij / (p₁ᵢ p₂ⱼ) + s₁ᵢ (V₁U₂)_ij s₂ⱼ,

and for positive scales the factors 1/p and s lie between 0 and 1. The lemma bounds one such term.

```lean
lemma norm_scaled_entry_le {a b : n → ℝ} (X : Matrix n n ℂ) (i j : n)
    (ha : 0 ≤ a i) (ha' : a i ≤ 1) (hb : 0 ≤ b j) (hb' : b j ≤ 1) :
    ‖(scale a * X * scale b) i j‖ ≤ ‖X i j‖ := by
  simp only [scale, Matrix.mul_diagonal, Matrix.diagonal_mul, norm_mul, Complex.norm_real,
    Real.norm_eq_abs, abs_of_nonneg ha, abs_of_nonneg hb]
  calc a i * ‖X i j‖ * b j ≤ 1 * ‖X i j‖ * 1 := by gcongr
    _ = ‖X i j‖ := by ring
```

The triangle inequality adds the two bounds.

```lean
/-- With the scales split at one, each entry of the core matrix is bounded in absolute value by the
sum of the absolute values of the corresponding entries of `U₁⁻¹ V₂⁻¹` and `V₁ U₂`, whatever the
positive scales are. -/
theorem core_entry_bound (U₁ V₁ U₂ V₂ : Matrix n n ℂ) {d₁ d₂ : n → ℝ}
    (hd₁ : ∀ i, 0 < d₁ i) (hd₂ : ∀ i, 0 < d₂ i) (i j : n) :
    ‖core U₁ V₁ U₂ V₂ (largeScales d₁) (smallScales d₁)
        (smallScales d₂) (largeScales d₂) i j‖ ≤
      ‖(U₁⁻¹ * V₂⁻¹) i j‖ + ‖(V₁ * U₂) i j‖ := by
  have hl : ∀ (d : n → ℝ) k, 1 ≤ largeScales d k := fun d k => le_max_right _ _
  -- the inverse of a large scale matrix carries the reciprocal scales
  have hinv : ∀ d : n → ℝ,
      (scale (largeScales d))⁻¹ = scale fun k => (largeScales d k)⁻¹ := by
    intro d
    apply Matrix.inv_eq_right_inv
    have h : ∀ k, largeScales d k * (largeScales d k)⁻¹ = 1 := fun k =>
      mul_inv_cancel₀ (lt_of_lt_of_le one_pos (hl d k)).ne'
    simp only [scale, Matrix.diagonal_mul_diagonal, ← Complex.ofReal_mul, h,
      Complex.ofReal_one, Matrix.diagonal_one]
  rw [core, hinv, hinv, Matrix.add_apply]
  refine (norm_add_le _ _).trans (add_le_add ?_ ?_)
  · exact norm_scaled_entry_le _ i j
      (inv_nonneg.mpr (zero_le_one.trans (hl d₁ i))) (inv_le_one_of_one_le₀ (hl d₁ i))
      (inv_nonneg.mpr (zero_le_one.trans (hl d₂ j))) (inv_le_one_of_one_le₀ (hl d₂ j))
  · exact norm_scaled_entry_le _ i j
      (le_min (hd₁ i).le zero_le_one) (min_le_right _ _)
      (le_min (hd₂ j).le zero_le_one) (min_le_right _ _)

end

end StabilizedGreensFunction
```

```lean
#print axioms StabilizedGreensFunction.greens_function
-- 'StabilizedGreensFunction.greens_function' depends on axioms: [propext, Classical.choice, Quot.sound]
#print axioms StabilizedGreensFunction.greens_function_split
-- 'StabilizedGreensFunction.greens_function_split' depends on axioms: [propext, Classical.choice, Quot.sound]
#print axioms StabilizedGreensFunction.core_entry_bound
-- 'StabilizedGreensFunction.core_entry_bound' depends on axioms: [propext, Classical.choice, Quot.sound]
```

If the U and V factors are unitary, as in a singular value decomposition, the entries of U₁⁻¹V₂⁻¹ and V₁U₂ are at most one in absolute value, so with the scales split at one those of M are at most two, however large the scales of the propagators are. For other factors the bound is only as good as the entries of these two products. The bound is a statement in exact arithmetic, for one field configuration on a finite set of states: it limits neither the entries of M⁻¹ nor the rounding error of G, and the factorizations of B₁ and B₂ are taken as given.
